import Mathlib

/-!
# Thermal expansion of a layer with stripes of two materials

A thin, free-standing layer consists of bonded parallel stripes of two alternating materials, each homogeneous, isotropic and linearly elastic. The layer is in plane stress, its temperature changes uniformly, and its average in-plane stresses vanish.

Material 1 has the area fraction f, material 2 the fraction 1 − f. E1 and E2 are the Young's moduli, v1 and v2 the Poisson ratios (taken as positive), a1 and a2 the linear expansion coefficients. spar and sperp are the expansion coefficients of the layer along and across the stripes.

For material 1, ex and ey are the normal strains along and across the stripes and exy is the tensor shear strain (half the engineering shear strain), all without a thermal part. Q1 = E1/(1 − v1²) is the plane-stress stiffness.
-/

open Real

namespace ThermalExpansionOfALayerWith

/-- If both materials have the same expansion coefficient a1, the formula for the layer's expansion coefficient across the stripes gives a1, whatever the positive Young's moduli and Poisson ratios. -/
theorem transverse_expansion_eq_common_expansion (f v1 v2 E1 E2 a1 : ℝ) (hf : 0 < f) (hv1 : 0 < v1) (hv2 : 0 < v2) (hE1 : 0 < E1)
    (hE2 : 0 < E2) (ha1 : 0 < a1) (hne : f * E1 + (1 - f) * E2 ≠ 0) :
    f * (1 + v1) * a1 + (1 - f) * (1 + v2) * a1 - (f * E1 * a1 + (1 - f) * E2 * a1) / (f * E1 + (1 - f) * E2) * (f * v1 + (1 - f) * v2) = a1 := by
  field_simp
  ring

/-- In material 1, the sum of the products of all in-plane stress and strain components, with the stresses given by Hooke's law without a thermal term, equals a weighted sum of the squares of ex + ey, ex − ey and exy. -/
theorem stress_strain_product_eq_sum_of_squares (v1 E1 ex ey exy Q1 : ℝ) (hv1 : 0 < v1) (hE1 : 0 < E1) (hne : 1 - v1 ^ 2 ≠ 0)
    (hne1 : 2 * (1 - v1) ≠ 0) (eQ1 : Q1 = E1 / (1 - v1 ^ 2)) :
    Q1 * (ex + v1 * ey) * ex + Q1 * (ey + v1 * ex) * ey + 2 * (E1 / (1 + v1)) * exy * exy = E1 * (ex + ey) ^ 2 / (2 * (1 - v1)) + E1 * (ex - ey) ^ 2 / (2 * (1 + v1)) + 2 * E1 * exy ^ 2 / (1 + v1) := by
  subst eQ1
  grind

/-- The difference between the layer's expansion coefficients across and along the stripes is f(1 − f)(a2 − a1)[(1 + v2)E1 − (1 + v1)E2], divided by the area mean of the Young's moduli. -/
theorem transverse_minus_longitudinal_expansion (f v1 v2 E1 E2 a1 a2 spar sperp : ℝ) (hf : 0 < f) (hv1 : 0 < v1) (hv2 : 0 < v2)
    (hE1 : 0 < E1) (hE2 : 0 < E2) (ha1 : 0 < a1) (ha2 : 0 < a2)
    (hne : f * E1 + (1 - f) * E2 ≠ 0)
    (espar : spar = (f * E1 * a1 + (1 - f) * E2 * a2) / (f * E1 + (1 - f) * E2))
    (esperp : sperp = f * (1 + v1) * a1 + (1 - f) * (1 + v2) * a2 - spar * (f * v1 + (1 - f) * v2)) :
    sperp - spar = f * (1 - f) * (a2 - a1) * ((1 + v2) * E1 - (1 + v1) * E2) / (f * E1 + (1 - f) * E2) := by
  subst esperp espar
  field_simp
  ring

end ThermalExpansionOfALayerWith
